import Mathlib

/-!
# Solder volume of a stencil-printed bump

Solder paste is printed through round, straight-walled stencil apertures onto round pads at pitch p. The aperture diameter may be at most b·p. A print is acceptable when the ratio of the aperture's open area to its wall area is at least Rc, so an aperture of diameter D permits a stencil thickness of at most D/(4·Rc). Of the paste volume in the aperture, the fraction e1 reaches the pad, and f is the volume fraction of metal in the paste. Both are taken as constant.

In reflow the metal on each pad forms a single drop that covers the pad and ends at its edge. With uniform surface tension and the weight neglected, the drop is a spherical cap. Its base radius is the pad radius a, and its height is hh.
-/

open Real

namespace SolderVolumeOfAStencilPrinted

/-- For an aperture of diameter b·p in a stencil of thickness b·p/(4·Rc), the solder volume per pad is π·e1·f·b³·p³/(16·Rc). -/
theorem solder_volume_at_largest_diameter_and_thickness (p b Rc f e1 : ℝ) (hp : 0 < p) (hb : 0 < b) (hRc : 0 < Rc) (hf : 0 < f) (he1 : 0 < e1) :
    e1 * f * π * (b * p) ^ 2 * (b * p / (4 * Rc)) / 4 = π * e1 * f * b ^ 3 * p ^ 3 / (16 * Rc) := by
  ring

/-- With the sphere radius S = (a² + hh²)/(2·hh), the cap volume π·(S·hh² − hh³/3) equals π·hh·(3a² + hh²)/6. -/
theorem cap_volume_from_pad_radius_and_height (a hh : ℝ) (ha : 0 < a) (hhh : 0 < hh) :
    π * ((a ^ 2 + hh ^ 2) / (2 * hh) * hh ^ 2 - hh ^ 3 / 3) = π * hh * (3 * a ^ 2 + hh ^ 2) / 6 := by
  field_simp
  ring

end SolderVolumeOfAStencilPrinted
